import Mathlib

/-!
# Threshold shift from interface trapping in an insulated-gate GaN transistor

In a gate/insulator/barrier/GaN transistor stressed at overdrive sU above spill-over, initially empty acceptor states at the insulator/barrier interface trap channel electrons. The states have constant density D per area and energy over a band of width q·sw (q: elementary charge). Per area, sCd and sCb are the interface's capacitances to gate and channel, sCi = q²D, and σ is the trapped charge magnitude.

Premises: the interface potential rises from spill-over by φ = (sCd·sU − σ)/(sCd + sCb); the threshold shifts by σ/sCd; in equilibrium σ = sCi·min(φ, sw); a partly filled band charges at rate sG·(φ − σ/sCi), with sG the constant barrier conductance per area.

Further, sL is the insulator thickness, se its absolute permittivity, st the stress time, and sigt is σ at time st. The hypotheses define the dimensionless state density gs, dimensionless overdrive us, crossover thickness tps and time constant taus.
-/

open Real

namespace ThresholdShiftFromInterfaceTrappingIn

/-- The full-band threshold shift sCi·sw/sCd, divided by the overdrive sU, equals gs/us, where gs = sCi/(sCd + sCb) and us = sCd·sU/((sCd + sCb)·sw). -/
theorem full_band_shift_over_overdrive (sCd sCb sCi sU sw gs us : ℝ) (hsCd : 0 < sCd) (hsCb : 0 < sCb) (hsCi : 0 < sCi)
    (hsU : 0 < sU) (hsw : 0 < sw) (egs : gs = sCi / (sCd + sCb))
    (eus : us = sCd * sU / ((sCd + sCb) * sw)) :
    sCi * sw / (sCd * sU) = gs / us := by
  subst eus egs
  field_simp

/-- With the insulator capacitance per area sCd = se/sL, the overdrive that fills the band, sw·(sCd + sCb + sCi)/sCd, equals sw·(1 + sL/tps), where tps = se/(sCi + sCb). -/
theorem band_filling_overdrive_in_terms_of_insulator_thickness (sCb sCi sw sL se tps : ℝ) (hsCb : 0 < sCb) (hsCi : 0 < sCi) (hsw : 0 < sw)
    (hsL : 0 < sL) (hse : 0 < se) (etps : tps = se / (sCi + sCb)) :
    sw * (se / sL + sCb + sCi) / (se / sL) = sw * (1 + sL / tps) := by
  subst etps
  field_simp
  ring

/-- The trapped charge sigt = sCd·sU·gs/(1 + gs)·(1 − exp(−st/taus)), with gs = sCi/(sCd + sCb) and taus = gs·(sCd + sCb)/((1 + gs)·sG), satisfies the charging equation. Its derivative with respect to the stress time st equals sG·(φ − sigt/sCi), where φ = (sCd·sU − sigt)/(sCd + sCb). -/
theorem exponential_trapped_charge_satisfies_rate_equation (sCd sCb sCi sU st sG gs taus sigt : ℝ) (hsCd : 0 < sCd) (hsCb : 0 < sCb)
    (hsCi : 0 < sCi) (hsU : 0 < sU) (hst : 0 < st) (hsG : 0 < sG)
    (egs : gs = sCi / (sCd + sCb)) (etaus : taus = gs * (sCd + sCb) / ((1 + gs) * sG))
    (esigt : sigt = sCd * sU * gs / (1 + gs) * (1 - exp ((-st) / taus))) :
    deriv (fun st ↦ sCd * sU * (sCi / (sCd + sCb)) / (1 + sCi / (sCd + sCb)) * (1 - exp ((-st) / (sCi / (sCd + sCb) * (sCd + sCb) / ((1 + sCi / (sCd + sCb)) * sG))))) st = sG * ((sCd * sU - sigt) / (sCd + sCb) - sigt / sCi) := by
  subst esigt etaus egs
  have hder : HasDerivAt (fun st ↦ sCd * sU * (sCi / (sCd + sCb)) / (1 + sCi / (sCd + sCb)) * (1 - exp ((-st) / (sCi / (sCd + sCb) * (sCd + sCb) / ((1 + sCi / (sCd + sCb)) * sG))))) _ st :=
    (((hasDerivAt_id' _).fun_neg.div_const (sCi / (sCd + sCb) * (sCd + sCb) / ((1 + sCi / (sCd + sCb)) * sG))).exp.const_sub 1).const_mul (sCd * sU * (sCi / (sCd + sCb)) / (1 + sCi / (sCd + sCb)))
  rw [hder.deriv]
  field_simp
  ring

end ThresholdShiftFromInterfaceTrappingIn
